import Mathlib

/-!
# Speedup of parallel replica dynamics

In parallel replica dynamics, n independent copies of a system are dephased within one state and run until the first escapes; that copy then continues alone during a decorrelation stage. The physical clock is credited with the summed times of the parallel stage and the decorrelation time. Assume equivalent states, exponential escape times, equally fast processors, immediate detection and no communication cost. Wall time is measured by the time one processor simulates.

Here k is the total escape rate of one replica, td the mean wall time of dephasing and tc the mean duration of decorrelation, the last two independent of n. All four symbols are treated as positive reals. On average a cycle credits the physical time 1/k + tc and takes the wall time 1/(n·k) + td + tc. Their ratio is the speedup S, taken as given. Write N∗ = 1/(k·(td + tc)) and S∞ = (1 + k·tc)·N∗.
-/

open Real

namespace SpeedupOfParallelReplicaDynamics

/-- The mean physical time credited in a cycle minus the mean wall time of the cycle equals (1 − 1/n − k·td)/k. -/
theorem credited_time_minus_wall_time_per_cycle (k n td tc : ℝ) (hk : 0 < k) (hn : 0 < n) (htd : 0 < td) (htc : 0 < tc) :
    1 / k + tc - (1 / (n * k) + td + tc) = (1 - 1 / n - k * td) / k := by
  field_simp
  ring

/-- The speedup with n replicas can be written as S = S∞·n/(n + N∗). -/
theorem speedup_in_saturation_form (k n td tc : ℝ) (hk : 0 < k) (hn : 0 < n) (htd : 0 < td) (htc : 0 < tc) :
    (1 / k + tc) / (1 / (n * k) + td + tc) = (1 + k * tc) / (k * (td + tc)) * n / (n + 1 / (k * (td + tc))) := by
  field_simp
  ring

/-- At n = N∗ = 1/(k·(td + tc)), the speedup equals (1 + k·tc)/(2·k·(td + tc)), which is S∞/2. -/
theorem speedup_at_crossover_replica_number (k td tc : ℝ) (hk : 0 < k) (htd : 0 < td) (htc : 0 < tc) :
    (1 / k + tc) / (1 / (1 / (k * (td + tc)) * k) + td + tc) = (1 + k * tc) / (2 * k * (td + tc)) := by
  field_simp
  ring

end SpeedupOfParallelReplicaDynamics
